import Mathlib

/-!
# Metal loss and halide balance in a corrosion cycle

An acid HX attacks a metal and forms a halide. Moisture then hydrolyses the halide and returns part of the HX for the next attack. N0 is the amount of HX trapped at the start, in moles, and z is the valence of the metal in its halide. Hydrolysis returns the fraction r (below 1) of the halide bound in each cycle, using one mole of water per mole of HX returned. The rest is locked and takes no part in later cycles. Metal is in excess, no further HX arrives, and HX leaves only by purging, where there is a purge. In that case, q is the fraction of the free HX swept out before every attack, including the first. Cycling is unlimited, and metal loss is in moles.
-/

open Real

namespace MetalLossAndHalideBalanceIn

/-- Without a purge, let the water supply equal the demand of unlimited cycling, r·N0/(1 − r). The metal loss, written as the initial plus the returned HX divided by the valence, then equals the final loss N0/(z(1 − r)). -/
theorem metal_loss_at_full_water_demand_eq_final_loss (N0 z r : ℝ) (hN0 : 0 < N0) (hz : 0 < z) (hr : 0 < r) (hne : 1 - r ≠ 0)
    (hne1 : z * (1 - r) ≠ 0) :
    (N0 + r * N0 / (1 - r)) / z = N0 / (z * (1 - r)) := by
  field_simp
  ring

/-- With a purge before every attack, the fraction of the initial halide swept out in total, q/(1 − r(1 − q)), and the fraction finally locked, (1 − r)(1 − q)/(1 − r(1 − q)), add up to one. -/
theorem purged_and_locked_halide_fractions_sum_to_one (r q : ℝ) (hr : 0 < r) (hq : 0 < q) (hne : 1 - r * (1 - q) ≠ 0) :
    q / (1 - r * (1 - q)) + (1 - r) * (1 - q) / (1 - r * (1 - q)) = 1 := by
  field_simp
  ring

end MetalLossAndHalideBalanceIn
